import Mathlib

/-!
# Within-die and die-to-die variance of gate length for two dies with two sites each

Gate length is read at two sites on each of two dies: z1 and z2 on the first, z3 and z4 on the second. The die averages are m1 and m2, and m is the average of all four readings. SW is the mean squared deviation of the readings from m, SD that of the readings from their own die average, and SB that of the two die averages from m.

For the expected variances, the sites lie on a line at 0, a, L and L + a, with L > a. The mean is constant and the semivariogram is σ²(1 − exp(−|h|/ℓ)), where h is the separation, ℓ the correlation length and σ² the variance of the gate length at a point. Then r = exp(−a/ℓ) and q = exp(−L/ℓ).
-/

open Real

namespace WithinDieAndDieToDie

/-- The variance SB of the two die averages about their common mean is one quarter of their squared difference. -/
theorem variance_of_die_averages_eq_sq_difference_div_four (z1 z2 z3 z4 m m1 m2 SB : ℝ) (em : m = (z1 + z2 + z3 + z4) / 4)
    (em1 : m1 = (z1 + z2) / 2) (em2 : m2 = (z3 + z4) / 2)
    (eSB : SB = ((m1 - m) ^ 2 + (m2 - m) ^ 2) / 2) :
    SB = (m1 - m2) ^ 2 / 4 := by
  subst eSB em2 em1 em
  ring

/-- The closed forms for the expected within-die variance and the expected variance of the die averages add up to the one for the expected total variance. All three are in units of σ². -/
theorem within_die_add_die_average_closed_forms_eq_total (r q : ℝ) (hr : 0 < r) (hq : 0 < q) :
    (1 - r) / 2 + (1 + r) / 8 * (2 - q * (1 + r) / r) = (6 - 2 * r - q * (1 + r) ^ 2 / r) / 8 := by
  ring

/-- For any four readings, the total variance is the sum of the within-die variance and the variance of the die averages. -/
theorem total_variance_eq_within_die_add_between_dies (z1 z2 z3 z4 m m1 m2 SB SD SW : ℝ) (em : m = (z1 + z2 + z3 + z4) / 4)
    (em1 : m1 = (z1 + z2) / 2) (em2 : m2 = (z3 + z4) / 2)
    (eSB : SB = ((m1 - m) ^ 2 + (m2 - m) ^ 2) / 2)
    (eSD : SD = ((z1 - m1) ^ 2 + (z2 - m1) ^ 2 + (z3 - m2) ^ 2 + (z4 - m2) ^ 2) / 4)
    (eSW : SW = ((z1 - m) ^ 2 + (z2 - m) ^ 2 + (z3 - m) ^ 2 + (z4 - m) ^ 2) / 4) :
    SW = SD + SB := by
  subst eSW eSD eSB em2 em1 em
  ring

/-- The total variance of the four readings is the sum of the squared differences over the six pairs of readings, divided by 16. -/
theorem total_variance_eq_sum_sq_pair_differences_div_sixteen (z1 z2 z3 z4 m SW : ℝ) (em : m = (z1 + z2 + z3 + z4) / 4)
    (eSW : SW = ((z1 - m) ^ 2 + (z2 - m) ^ 2 + (z3 - m) ^ 2 + (z4 - m) ^ 2) / 4) :
    SW = ((z1 - z2) ^ 2 + (z1 - z3) ^ 2 + (z1 - z4) ^ 2 + (z2 - z3) ^ 2 + (z2 - z4) ^ 2 + (z3 - z4) ^ 2) / 16 := by
  subst eSW em
  ring

/-- With the divisor "count minus one", the mean of the two within-die sample variances and the sample variance of the die averages add up to 2 SW, twice the total variance with divisor 4. -/
theorem sample_variances_within_and_between_add_to_twice_total (z1 z2 z3 z4 m SW m1 m2 : ℝ) (em : m = (z1 + z2 + z3 + z4) / 4)
    (eSW : SW = ((z1 - m) ^ 2 + (z2 - m) ^ 2 + (z3 - m) ^ 2 + (z4 - m) ^ 2) / 4)
    (em1 : m1 = (z1 + z2) / 2) (em2 : m2 = (z3 + z4) / 2) :
    ((z1 - m1) ^ 2 + (z2 - m1) ^ 2 + (z3 - m2) ^ 2 + (z4 - m2) ^ 2) / 2 + (m1 - m) ^ 2 + (m2 - m) ^ 2 = 2 * SW := by
  subst em2 em1 eSW em
  ring

end WithinDieAndDieToDie
